import Mathlib

/-!
# Radiative attachment and photodetachment of H⁻: differential cross sections

In radiative attachment, e⁻ + H → H⁻ + γ; photodetachment is the reverse. Atom and ion are at rest and infinitely heavy, and states are normalised in a box of volume V. The nonrelativistic electron has mass ms, wave number k and energy hb²k²/(2 ms). The photon has wave number q and energy hb·cc·q, with hb the reduced Planck constant and cc the speed of light. Per unit energy and solid angle, rhoe is the density of electron states for one spin state, rhog that of photon states for one polarisation. The differential cross sections ddet (detachment, per electron solid angle) and datt (attachment, per photon solid angle) are golden-rule rates divided by the incident flux. Both contain the same squared matrix element M2, a premise for channels matched by time reversal.
-/

open Real

namespace RadiativeAttachmentAndPhotodetachmentOfH

/-- For a nonrelativistic electron in a box, the density of states per unit energy and solid angle, for one spin state, is V m k / (8π³ħ²). -/
theorem electron_density_of_states (k ms hb V rhoe : ℝ) (hk : 0 < k) (hms : 0 < ms) (hhb : 0 < hb) (hV : 0 < V)
    (hne : deriv (fun k ↦ hb ^ 2 * k ^ 2 / (2 * ms)) k ≠ 0)
    (erhoe : rhoe = V * k ^ 2 / (2 * π) ^ 3 / deriv (fun k ↦ hb ^ 2 * k ^ 2 / (2 * ms)) k) :
    rhoe = V * ms * k / (8 * π ^ 3 * hb ^ 2) := by
  subst erhoe
  have hder : HasDerivAt (fun k ↦ hb ^ 2 * k ^ 2 / (2 * ms)) _ k :=
    (((hasDerivAt_id' _).fun_pow 2).const_mul (hb ^ 2)).div_const (2 * ms)
  rw [hder.deriv]
  field_simp
  ring

/-- For a photon in a box, the density of states per unit energy and solid angle, for one polarisation, is V q² / (8π³ħc). -/
theorem photon_density_of_states (q hb cc V rhog : ℝ) (hq : 0 < q) (hhb : 0 < hb) (hcc : 0 < cc) (hV : 0 < V)
    (hne : deriv (fun q ↦ hb * cc * q) q ≠ 0)
    (erhog : rhog = V * q ^ 2 / (2 * π) ^ 3 / deriv (fun q ↦ hb * cc * q) q) :
    rhog = V * q ^ 2 / (8 * π ^ 3 * hb * cc) := by
  subst erhog
  have hder : HasDerivAt (fun q ↦ hb * cc * q) _ q :=
    (hasDerivAt_id' _).const_mul (hb * cc)
  rw [hder.deriv]
  ring

/-- With the incident photon flux c/V, the golden rule gives the differential photodetachment cross section V² m k |M|² / (4π²ħ³c). -/
theorem detachment_differential_cross_section (k ms hb cc V M2 rhoe ddet : ℝ) (hk : 0 < k) (hms : 0 < ms) (hhb : 0 < hb) (hcc : 0 < cc)
    (hV : 0 < V) (hM2 : 0 < M2) (hne : deriv (fun k ↦ hb ^ 2 * k ^ 2 / (2 * ms)) k ≠ 0)
    (erhoe : rhoe = V * k ^ 2 / (2 * π) ^ 3 / deriv (fun k ↦ hb ^ 2 * k ^ 2 / (2 * ms)) k)
    (eddet : ddet = V / cc * (2 * π / hb) * M2 * rhoe) :
    ddet = V ^ 2 * ms * k * M2 / (4 * π ^ 2 * hb ^ 3 * cc) := by
  subst eddet erhoe
  have hder : HasDerivAt (fun k ↦ hb ^ 2 * k ^ 2 / (2 * ms)) _ k :=
    (((hasDerivAt_id' _).fun_pow 2).const_mul (hb ^ 2)).div_const (2 * ms)
  rw [hder.deriv]
  field_simp
  ring

/-- With the incident electron flux ħk/(mV), the golden rule gives the differential attachment cross section V² m q² |M|² / (4π²ħ³c k). -/
theorem attachment_differential_cross_section (k q ms hb cc V M2 rhog datt : ℝ) (hk : 0 < k) (hq : 0 < q) (hms : 0 < ms) (hhb : 0 < hb)
    (hcc : 0 < cc) (hV : 0 < V) (hM2 : 0 < M2) (hne : deriv (fun q ↦ hb * cc * q) q ≠ 0)
    (erhog : rhog = V * q ^ 2 / (2 * π) ^ 3 / deriv (fun q ↦ hb * cc * q) q)
    (edatt : datt = ms * V / (hb * k) * (2 * π / hb) * M2 * rhog) :
    datt = V ^ 2 * ms * q ^ 2 * M2 / (4 * π ^ 2 * hb ^ 3 * cc * k) := by
  subst edatt erhog
  have hder : HasDerivAt (fun q ↦ hb * cc * q) _ q :=
    (hasDerivAt_id' _).const_mul (hb * cc)
  rw [hder.deriv]
  field_simp
  ring

/-- For equal squared matrix elements, the ratio of the differential attachment cross section to the differential detachment cross section is q²/k², the squared ratio of the photon and electron wave numbers. -/
theorem attachment_detachment_ratio_eq_wave_number_ratio_sq (k q ms hb cc V M2 rhog datt rhoe ddet : ℝ) (hk : 0 < k) (hq : 0 < q) (hms : 0 < ms)
    (hhb : 0 < hb) (hcc : 0 < cc) (hV : 0 < V) (hM2 : 0 < M2)
    (hne : deriv (fun q ↦ hb * cc * q) q ≠ 0)
    (hne1 : deriv (fun k ↦ hb ^ 2 * k ^ 2 / (2 * ms)) k ≠ 0) (hne2 : ddet ≠ 0)
    (erhog : rhog = V * q ^ 2 / (2 * π) ^ 3 / deriv (fun q ↦ hb * cc * q) q)
    (edatt : datt = ms * V / (hb * k) * (2 * π / hb) * M2 * rhog)
    (erhoe : rhoe = V * k ^ 2 / (2 * π) ^ 3 / deriv (fun k ↦ hb ^ 2 * k ^ 2 / (2 * ms)) k)
    (eddet : ddet = V / cc * (2 * π / hb) * M2 * rhoe) :
    datt / ddet = q ^ 2 / k ^ 2 := by
  subst eddet erhoe edatt erhog
  have hder1 : HasDerivAt (fun q ↦ hb * cc * q) _ q :=
    (hasDerivAt_id' _).const_mul (hb * cc)
  have hder2 : HasDerivAt (fun k ↦ hb ^ 2 * k ^ 2 / (2 * ms)) _ k :=
    (((hasDerivAt_id' _).fun_pow 2).const_mul (hb ^ 2)).div_const (2 * ms)
  rw [hder1.deriv, hder2.deriv]
  field_simp
  ring

/-- For equal squared matrix elements, the ratio of the differential attachment cross section to the differential detachment cross section is the squared photon energy divided by 2mc² times the electron's kinetic energy. -/
theorem attachment_detachment_ratio_in_energies (k q ms hb cc V M2 rhog datt rhoe ddet : ℝ) (hk : 0 < k) (hq : 0 < q) (hms : 0 < ms)
    (hhb : 0 < hb) (hcc : 0 < cc) (hV : 0 < V) (hM2 : 0 < M2)
    (hne : deriv (fun q ↦ hb * cc * q) q ≠ 0)
    (hne1 : deriv (fun k ↦ hb ^ 2 * k ^ 2 / (2 * ms)) k ≠ 0) (hne2 : ddet ≠ 0)
    (erhog : rhog = V * q ^ 2 / (2 * π) ^ 3 / deriv (fun q ↦ hb * cc * q) q)
    (edatt : datt = ms * V / (hb * k) * (2 * π / hb) * M2 * rhog)
    (erhoe : rhoe = V * k ^ 2 / (2 * π) ^ 3 / deriv (fun k ↦ hb ^ 2 * k ^ 2 / (2 * ms)) k)
    (eddet : ddet = V / cc * (2 * π / hb) * M2 * rhoe) :
    datt / ddet = (hb * cc * q) ^ 2 / (2 * ms * cc ^ 2 * (hb ^ 2 * k ^ 2 / (2 * ms))) := by
  subst eddet erhoe edatt erhog
  have hder1 : HasDerivAt (fun q ↦ hb * cc * q) _ q :=
    (hasDerivAt_id' _).const_mul (hb * cc)
  have hder2 : HasDerivAt (fun k ↦ hb ^ 2 * k ^ 2 / (2 * ms)) _ k :=
    (((hasDerivAt_id' _).fun_pow 2).const_mul (hb ^ 2)).div_const (2 * ms)
  rw [hder1.deriv, hder2.deriv]
  field_simp
  ring

end RadiativeAttachmentAndPhotodetachmentOfH
